import Mathlib

/-!
# Consumption of atomic fluorine by molecular chlorine

Atomic fluorine and molecular chlorine are fully mixed at time zero and react by F + Cl₂ → ClF + Cl. This elementary bimolecular reaction is the only process that changes their densities. Temperature and pressure are uniform and constant, and the gas is ideal.

kk is the rate coefficient, nn the initial number density of F atoms, and tt the time since mixing. feq is the number density of F at time tt when F and Cl₂ start at equal densities. d is a chosen fraction of the initial F density.

For other doses, r is the initial density of Cl₂ divided by that of F, tau = kk·nn·tt is the scaled time, and x is the density of F at tau divided by nn.
-/

open Real

namespace ConsumptionOfAtomicFluorineByMolecular

/-- For equal initial densities of F and Cl₂, the fluorine density nn/(1 + kk·nn·tt) has the time derivative −kk·feq², as the second-order rate equation requires. -/
theorem fluorine_decay_rate_at_equal_initial_densities (kk nn tt feq : ℝ) (hkk : 0 < kk) (hnn : 0 < nn) (htt : 0 < tt)
    (efeq : feq = nn / (1 + kk * nn * tt)) :
    deriv (fun tt ↦ nn / (1 + kk * nn * tt)) tt = (-kk) * feq ^ 2 := by
  subst efeq
  have hder : HasDerivAt (fun tt ↦ nn / (1 + kk * nn * tt)) _ tt :=
    (hasDerivAt_const _ nn).fun_div (((hasDerivAt_id' _).const_mul (kk * nn)).const_add 1) (by positivity)
  rw [hder.deriv]
  field_simp
  ring

/-- For equal initial densities of F and Cl₂, the formula for the fluorine density gives d times the initial value at the time (1 − d)/(d·kk·nn). -/
theorem fluorine_density_at_time_for_residual_fraction (kk nn d : ℝ) (hkk : 0 < kk) (hnn : 0 < nn) (hd : 0 < d)
    (hne : 1 + kk * nn * ((1 - d) / (d * kk * nn)) ≠ 0) :
    nn / (1 + kk * nn * ((1 - d) / (d * kk * nn))) = d * nn := by
  field_simp
  ring

/-- For unequal initial densities of F and Cl₂, the scaled fluorine density x = (r − 1)/(r·exp((r − 1)·tau) − 1) satisfies the rate equation dx/dtau = −x·(x + r − 1). -/
theorem scaled_fluorine_decay_rate_at_unequal_initial_densities (tau r x : ℝ) (htau : 0 < tau) (hr : 0 < r) (hne : r * exp ((r - 1) * tau) - 1 ≠ 0)
    (ex : x = (r - 1) / (r * exp ((r - 1) * tau) - 1)) :
    deriv (fun tau ↦ (r - 1) / (r * exp ((r - 1) * tau) - 1)) tau = (-x) * (x + r - 1) := by
  subst ex
  have hder : HasDerivAt (fun tau ↦ (r - 1) / (r * exp ((r - 1) * tau) - 1)) _ tau :=
    (hasDerivAt_const _ (r - 1)).fun_div ((((hasDerivAt_id' _).const_mul (r - 1)).exp.const_mul r).sub_const 1) hne
  rw [hder.deriv]
  field_simp
  ring

end ConsumptionOfAtomicFluorineByMolecular
